import Mathlib

/-!
# Coulomb and exchange integrals for the e_g² terms of Ni²⁺ in NiO

Ni²⁺ in NiO is modelled as an octahedral t₂g⁶e_g² ion whose real d orbitals share one radial function; u = d(z²), v = d(x²−y²). To first order in the repulsion, the lowest and highest singlets lie 2·Juv and 4·Juv above the triplet, or 2·Jtt and 5·Jtt for a lone t₂g² pair; these gaps are taken as given.

Uuu, Uvv, Uuv are Coulomb integrals of the indicated orbitals; Juv and Jtt are the e_g and t₂g exchange integrals. As, Bs, Cs are the positive Racah parameters A, B, C; F0, F2, F4 are the Slater integrals F⁰, F², F⁴. The Condon–Shortley angular coefficients, with first digit k, are: p20, p40 = cᵏ(0,0); p22, p42 = cᵏ(2,2); k202, k402 = cᵏ(0,2)²; k211, k411 = cᵏ(1,−1)²; k422 = c⁴(2,−2)².

The hypotheses supply these coefficients' values, the Slater–Racah relations and each integral's expansion in Slater integrals.
-/

open Real

namespace CoulombAndExchangeIntegralsForThe

/-- The Slater expansion of the intraorbital Coulomb integral of d(z²) equals A + 4B + 3C. -/
theorem intraorbital_coulomb_dz2_in_racah_parameters (As Bs Cs F0 F2 F4 p20 p40 Uuu : ℝ) (hAs : 0 < As) (hBs : 0 < Bs) (hCs : 0 < Cs)
    (eF0 : F0 = As + 7 * Cs / 5) (eF2 : F2 = 49 * Bs + 7 * Cs) (eF4 : F4 = 63 * Cs / 5)
    (ep20 : p20 = 2 / 7) (ep40 : p40 = 2 / 7) (eUuu : Uuu = F0 + p20 ^ 2 * F2 + p40 ^ 2 * F4) :
    Uuu = As + 4 * Bs + 3 * Cs := by
  subst eUuu ep40 ep20 eF4 eF2 eF0
  ring

/-- The Slater expansion of the intraorbital Coulomb integral of d(x²−y²) equals A + 4B + 3C. -/
theorem intraorbital_coulomb_dx2y2_in_racah_parameters (As Bs Cs F0 F2 F4 k422 p22 p42 Uvv : ℝ) (hAs : 0 < As) (hBs : 0 < Bs) (hCs : 0 < Cs)
    (eF0 : F0 = As + 7 * Cs / 5) (eF2 : F2 = 49 * Bs + 7 * Cs) (eF4 : F4 = 63 * Cs / 5)
    (ek422 : k422 = 70 / 441) (ep22 : p22 = (-2) / 7) (ep42 : p42 = 1 / 21)
    (eUvv : Uvv = F0 + p22 ^ 2 * F2 + p42 ^ 2 * F4 + k422 * F4 / 2) :
    Uvv = As + 4 * Bs + 3 * Cs := by
  subst eUvv ep42 ep22 ek422 eF4 eF2 eF0
  ring

/-- The Slater expansion of the exchange integral between d(z²) and d(x²−y²) equals 4B + C. -/
theorem eg_exchange_in_racah_parameters (Bs Cs F2 F4 k202 k402 Juv : ℝ) (hBs : 0 < Bs) (hCs : 0 < Cs)
    (eF2 : F2 = 49 * Bs + 7 * Cs) (eF4 : F4 = 63 * Cs / 5) (ek202 : k202 = 4 / 49)
    (ek402 : k402 = 15 / 441) (eJuv : Juv = k202 * F2 + k402 * F4) :
    Juv = 4 * Bs + Cs := by
  subst eJuv ek402 ek202 eF4 eF2
  ring

/-- The Slater expansion of the exchange integral between two different t₂g orbitals equals 3B + C. -/
theorem t2g_exchange_in_racah_parameters (Bs Cs F2 F4 k211 k411 Jtt : ℝ) (hBs : 0 < Bs) (hCs : 0 < Cs)
    (eF2 : F2 = 49 * Bs + 7 * Cs) (eF4 : F4 = 63 * Cs / 5) (ek211 : k211 = 6 / 49)
    (ek411 : k411 = 40 / 441) (eJtt : Jtt = (k211 * F2 + k411 * F4) / 2) :
    Jtt = 3 * Bs + Cs := by
  subst eJtt ek411 ek211 eF4 eF2
  ring

/-- The difference 2·Jtt − 2·Juv, which is the change in the gap from the triplet to the lowest singlet on going from e_g² to t₂g², equals −2B. -/
theorem lowest_singlet_gap_change_from_eg_to_t2g (Bs Cs F2 F4 k211 k411 Jtt k202 k402 Juv : ℝ) (hBs : 0 < Bs) (hCs : 0 < Cs)
    (eF2 : F2 = 49 * Bs + 7 * Cs) (eF4 : F4 = 63 * Cs / 5) (ek211 : k211 = 6 / 49)
    (ek411 : k411 = 40 / 441) (eJtt : Jtt = (k211 * F2 + k411 * F4) / 2)
    (ek202 : k202 = 4 / 49) (ek402 : k402 = 15 / 441) (eJuv : Juv = k202 * F2 + k402 * F4) :
    2 * Jtt - 2 * Juv = (-2) * Bs := by
  subst eJuv ek402 ek202 eJtt ek411 ek211 eF4 eF2
  ring

/-- The difference 5·Jtt − 4·Juv, which is the change in the gap from the triplet to the highest singlet on going from e_g² to t₂g², equals C − B. -/
theorem highest_singlet_gap_change_from_eg_to_t2g (Bs Cs F2 F4 k211 k411 Jtt k202 k402 Juv : ℝ) (hBs : 0 < Bs) (hCs : 0 < Cs)
    (eF2 : F2 = 49 * Bs + 7 * Cs) (eF4 : F4 = 63 * Cs / 5) (ek211 : k211 = 6 / 49)
    (ek411 : k411 = 40 / 441) (eJtt : Jtt = (k211 * F2 + k411 * F4) / 2)
    (ek202 : k202 = 4 / 49) (ek402 : k402 = 15 / 441) (eJuv : Juv = k202 * F2 + k402 * F4) :
    5 * Jtt - 4 * Juv = Cs - Bs := by
  subst eJuv ek402 ek202 eJtt ek411 ek211 eF4 eF2
  ring

end CoulombAndExchangeIntegralsForThe
